import Mathlib

/-!
# Landau levels of massive Dirac valleys at weak field

A two-dimensional semiconductor has two uncoupled valleys with the same gap dd > 0 and the same velocity v. Its electrons do not interact, there is no disorder or Zeeman energy, and the Hamiltonian is linear in momentum. In a magnetic field B normal to the layer, the conduction band has Landau levels at dd/2 · √(1 + 4·nn·w1/dd), measured from the middle of the gap. Here nn is the level index, taken as a positive real number, and w1 = ħeB/m* is the cyclotron quantum, an energy, with the band-edge mass m* = dd/(2v²). Counted from the band edge starting at zero, the conduction level of rank nn has index nn + 1 in one valley and index nn in the other. Derivatives are with respect to w1 at fixed dd and nn, taken at w1 = 0.
-/

open Real

namespace LandauLevelsOfMassiveDiracValleys

/-- At zero field, the derivative of the energy of Landau level nn with respect to the cyclotron quantum is nn. -/
theorem landau_level_slope_at_zero_field (dd nn : ℝ) (hdd : 0 < dd) (hnn : 0 < nn) :
    deriv (fun w1 ↦ dd / 2 * √(1 + 4 * nn * w1 / dd)) 0 = nn := by
  have hder : HasDerivAt (fun w1 ↦ dd / 2 * √(1 + 4 * nn * w1 / dd)) _ 0 :=
    (((((hasDerivAt_id' _).const_mul (4 * nn)).div_const dd).const_add 1).sqrt (by positivity)).const_mul (dd / 2)
  rw [hder.deriv]
  grind

/-- At zero field, the energy offset between the conduction levels of equal rank nn in the two valleys has derivative 1 with respect to the cyclotron quantum. -/
theorem valley_offset_slope_at_zero_field (dd nn : ℝ) (hdd : 0 < dd) (hnn : 0 < nn) :
    deriv (fun w1 ↦ dd / 2 * √(1 + 4 * (nn + 1) * w1 / dd) - dd / 2 * √(1 + 4 * nn * w1 / dd)) 0 = 1 := by
  have hder : HasDerivAt (fun w1 ↦ dd / 2 * √(1 + 4 * (nn + 1) * w1 / dd) - dd / 2 * √(1 + 4 * nn * w1 / dd)) _ 0 :=
    ((((((hasDerivAt_id' _).const_mul (4 * (nn + 1))).div_const dd).const_add 1).sqrt (by positivity)).const_mul (dd / 2)).fun_sub ((((((hasDerivAt_id' _).const_mul (4 * nn)).div_const dd).const_add 1).sqrt (by positivity)).const_mul (dd / 2))
  rw [hder.deriv]
  grind

end LandauLevelsOfMassiveDiracValleys
